import Mathlib

/-!
# Algebra and calculus steps for the Bennett acceptance ratio

The reduced free-energy difference Δa = ΔA/kT between two classical canonical states 0 and 1 at one temperature T is estimated from n₀ and n₁ independent configurations drawn from their positive densities p₀ and p₁. Let Δu = (U₁ − U₀)/kT be the reduced potential-energy difference, M = ln(n₀/n₁), ρ = n₀p₀ + n₁p₁, and f(z) = 1/(1 + eᶻ) the Fermi function of real z. For a trial value θ of Δa, put ξ = M + Δu − θ. Bennett's equation is G(θ) = 0, where G sums f(ξ) over sample 0 and subtracts f(−ξ) summed over sample 1.

In the theorems, ma = n₀ and mb = n₁; pa, pb, wa are p₀, p₁ and the estimator's positive weight w at one configuration; qq is q = n₁p₁/ρ; th is θ; xa and xb are M + Δu for one configuration from state 0 and one from state 1, respectively.
-/

open Real

namespace AlgebraAndCalculusStepsForThe

/-- The Fermi function satisfies f(z) + f(−z) = 1. -/
theorem fermi_add_fermi_neg_eq_one (z : ℝ) :
    1 / (1 + exp z) + 1 / (1 + exp (-z)) = 1 := by
  simp only [Real.exp_add, Real.exp_sub, Real.exp_neg]
  field_simp
  ring

/-- The derivative of the Fermi function is f′(z) = −f(z)f(−z). -/
theorem deriv_fermi_eq_neg_fermi_mul_fermi_neg (z : ℝ) :
    deriv (fun z ↦ 1 / (1 + exp z)) z = (-1) / ((1 + exp z) * (1 + exp (-z))) := by
  have hder : HasDerivAt (fun z ↦ 1 / (1 + exp z)) _ z :=
    (hasDerivAt_const _ 1).fun_div ((hasDerivAt_id' _).exp.const_add 1) (by positivity)
  rw [hder.deriv]
  simp only [Real.exp_add, Real.exp_sub, Real.exp_neg]
  field_simp
  ring

/-- At one configuration, the integrands w²p₀p₁²/n₀ and w²p₀²p₁/n₁, which samples 0 and 1 contribute to the variance of the weighted estimator, add up to w²p₀p₁ρ/(n₀n₁). -/
theorem weighted_variance_integrands_sum (ma mb wa pa pb : ℝ) (hma : 0 < ma) (hmb : 0 < mb) (hwa : 0 < wa) (hpa : 0 < pa)
    (hpb : 0 < pb) :
    wa ^ 2 * pa * pb ^ 2 / ma + wa ^ 2 * pa ^ 2 * pb / mb = wa ^ 2 * pa * pb * (ma * pa + mb * pb) / (ma * mb) := by
  field_simp
  ring

/-- For q > 0, the terms (1 − q)q² and q(1 − q)², which multiply ρ in the second-moment integrands of samples 0 and 1 in the variance of G(Δa), add up to q(1 − q). -/
theorem fermi_second_moment_terms_sum (qq : ℝ) (hqq : 0 < qq) :
    (1 - qq) * qq ^ 2 + qq * (1 - qq) ^ 2 = qq * (1 - qq) := by
  ring

/-- For one configuration from each state, with ξ₀ = xa − θ and ξ₁ = xb − θ, the logistic log-likelihood of their state labels, ln f(−ξ₀) + ln f(ξ₁), has θ-derivative −[f(ξ₀) − f(−ξ₁)]. This is minus the pair's contribution to G(θ). -/
theorem deriv_pair_log_likelihood_eq_neg_bennett_function (th xa xb : ℝ) :
    deriv (fun th ↦ log (1 / (1 + exp (th - xa))) + log (1 / (1 + exp (xb - th)))) th = -(1 / (1 + exp (xa - th)) - 1 / (1 + exp (th - xb))) := by
  have hder : HasDerivAt (fun th ↦ log (1 / (1 + exp (th - xa))) + log (1 / (1 + exp (xb - th)))) _ th :=
    (((hasDerivAt_const _ 1).fun_div (((hasDerivAt_id' _).sub_const xa).exp.const_add 1) (by positivity)).log (by positivity)).fun_add (((hasDerivAt_const _ 1).fun_div (((hasDerivAt_id' _).const_sub xb).exp.const_add 1) (by positivity)).log (by positivity))
  rw [hder.deriv]
  simp only [Real.exp_add, Real.exp_sub, Real.exp_neg]
  field_simp
  ring

end AlgebraAndCalculusStepsForThe
